import Mathlib

/-!
# Slope of the energy mismatch in two-phonon scattering on a pinned chain

In a pinned chain of atoms with weak nearest-neighbour coupling δ, the phonon frequency is ω(k) = ω₀(1 − δ cos k) to first order in δ, with the lattice spacing set to 1. Two phonons with wave numbers k1 and k2 scatter into two with wave numbers k3 and k1 + k2 − k3, so that crystal momentum is conserved. The function cos k1 + cos k2 − cos k3 − cos(k1 + k2 − k3) is the frequency mismatch, incoming minus outgoing, divided by −ω₀δ. It is called the scaled mismatch below and is differentiated with respect to k2 at fixed k1 and k3. Energy conservation requires it to vanish, as it does at k2 = k3 and at k2 = π − k1.
-/

open Real

namespace SlopeOfTheEnergyMismatchIn

/-- At k2 = k3, where the outgoing phonons have the same wave numbers as the incoming ones, the derivative of the scaled mismatch with respect to k2 is sin k1 − sin k3. -/
theorem deriv_scaled_mismatch_at_exchange_root (k1 k3 : ℝ) :
    deriv (fun k2 ↦ cos k1 + cos k2 - cos k3 - cos (k1 + k2 - k3)) k3 = sin k1 - sin k3 := by
  have hder : HasDerivAt (fun k2 ↦ cos k1 + cos k2 - cos k3 - cos (k1 + k2 - k3)) _ k3 :=
    (((hasDerivAt_id' _).cos.const_add (cos k1)).sub_const (cos k3)).fun_sub (((hasDerivAt_id' _).const_add k1).sub_const k3).cos
  rw [hder.deriv]
  ring

/-- At k2 = π − k1, where the incoming wave numbers add up to π, the derivative of the scaled mismatch with respect to k2 is sin k3 − sin k1. -/
theorem deriv_scaled_mismatch_at_pi_sub_k1 (k1 k3 : ℝ) :
    deriv (fun k2 ↦ cos k1 + cos k2 - cos k3 - cos (k1 + k2 - k3)) (π - k1) = sin k3 - sin k1 := by
  have hder : HasDerivAt (fun k2 ↦ cos k1 + cos k2 - cos k3 - cos (k1 + k2 - k3)) _ (π - k1) :=
    (((hasDerivAt_id' _).cos.const_add (cos k1)).sub_const (cos k3)).fun_sub (((hasDerivAt_id' _).const_add k1).sub_const k3).cos
  rw [hder.deriv]
  simp
  ring

end SlopeOfTheEnergyMismatchIn
